import Mathlib

/-!
# Energy transfer between smooth hard spheres

A smooth hard sphere of mass m1 and speed g strikes a smooth hard sphere of mass m2 that is at rest. The motion is classical, and the contact is instantaneous. The impulse acts along the line of centres, and J is its magnitude. The symbol w is the cosine of the angle between the reversed incoming velocity and the unit vector from the centre of the struck sphere to the centre of the incoming sphere at contact; it is positive for approaching spheres. The value J = 2 · m1 · m2 / (m1 + m2) · g · w is a premise. After the collision, the squared speed of the incoming sphere is g² − 2 · g · w · J / m1 + J² / m1², and the kinetic energy of the struck sphere is J² / (2 · m2).
-/

open Real

namespace EnergyTransferBetweenSmoothHardSpheres

/-- For the given impulse, the kinetic energies of the two spheres after the collision add up to the kinetic energy of the incoming sphere before it. -/
theorem total_kinetic_energy_after_eq_incoming_energy (m1 m2 g w J : ℝ) (hm1 : 0 < m1) (hm2 : 0 < m2) (hg : 0 < g) (hw : 0 < w)
    (eJ : J = 2 * m1 * m2 / (m1 + m2) * g * w) :
    m1 * (g ^ 2 - 2 * g * w * J / m1 + J ^ 2 / m1 ^ 2) / 2 + J ^ 2 / (2 * m2) = m1 * g ^ 2 / 2 := by
  subst eJ
  field_simp
  ring

/-- For the given impulse, the kinetic energy of the struck sphere after the collision is the incoming kinetic energy times the mass factor 4 · m1 · m2 / (m1 + m2)² and times w². -/
theorem energy_transfer_eq_mass_factor_mul_incoming_energy_mul_cos_sq (m1 m2 g w J : ℝ) (hm1 : 0 < m1) (hm2 : 0 < m2) (hg : 0 < g) (hw : 0 < w)
    (eJ : J = 2 * m1 * m2 / (m1 + m2) * g * w) :
    J ^ 2 / (2 * m2) = 4 * m1 * m2 / (m1 + m2) ^ 2 * (m1 * g ^ 2 / 2) * w ^ 2 := by
  subst eJ
  field_simp
  ring

end EnergyTransferBetweenSmoothHardSpheres
